import Mathlib

/-!
# Midpoint error of a half-capacitance dummy cell in DRAM sensing

A DRAM sense amplifier compares a data bitline with a reference bitline. Both have constant capacitance Cb, are precharged to the supply voltage U and then float, uncoupled and without leakage. A capacitor Cx, initially at voltage Vn, shares charge with a line through a resistance Ron. At time tt after connection, the line and node voltages are vline and vnode; Vfin is their settled value and tau the time constant.

The cell, of capacitance Cs, stores U (one) or 0 (zero), and the data line settles at L1 or L0, with midpoint Lm. An empty dummy cell of capacitance Cs/2 sets the reference Lr. With r = Cb/Cs, dlt and dr are the midpoint error Lm − Lr expressed through the capacitances and through r, respectively. The one signal is L1 − Lr, and the zero signal Sz is Lr − L0.
-/

open Real

namespace MidpointErrorOfAHalfCapacitance

/-- For the exponential voltages with time constant tau = Ron·Cb·Cx/(Cb + Cx), Cb times the time derivative of the line voltage equals −(vline − vnode)/Ron. -/
theorem line_voltage_satisfies_charge_sharing_equation (U Cb Cx Vn Ron tt Vfin tau vline vnode : ℝ) (hU : 0 < U) (hCb : 0 < Cb) (hCx : 0 < Cx)
    (hVn : 0 < Vn) (hRon : 0 < Ron) (htt : 0 < tt)
    (eVfin : Vfin = (Cb * U + Cx * Vn) / (Cb + Cx)) (etau : tau = Ron * Cb * Cx / (Cb + Cx))
    (evline : vline = Vfin + (U - Vfin) * exp ((-tt) / tau))
    (evnode : vnode = Vfin + (Vn - Vfin) * exp ((-tt) / tau)) :
    Cb * deriv (fun tt ↦ (Cb * U + Cx * Vn) / (Cb + Cx) + (U - (Cb * U + Cx * Vn) / (Cb + Cx)) * exp ((-tt) / (Ron * Cb * Cx / (Cb + Cx)))) tt = (-(vline - vnode)) / Ron := by
  subst evnode evline etau eVfin
  have hder : HasDerivAt (fun tt ↦ (Cb * U + Cx * Vn) / (Cb + Cx) + (U - (Cb * U + Cx * Vn) / (Cb + Cx)) * exp ((-tt) / (Ron * Cb * Cx / (Cb + Cx)))) _ tt :=
    (((hasDerivAt_id' _).fun_neg.div_const (Ron * Cb * Cx / (Cb + Cx))).exp.const_mul (U - (Cb * U + Cx * Vn) / (Cb + Cx))).const_add ((Cb * U + Cx * Vn) / (Cb + Cx))
  rw [hder.deriv]
  field_simp
  ring

/-- For the same exponential voltages, Cx times the time derivative of the node voltage equals the current (vline − vnode)/Ron through the resistance. -/
theorem node_voltage_satisfies_charge_sharing_equation (U Cb Cx Vn Ron tt Vfin tau vline vnode : ℝ) (hU : 0 < U) (hCb : 0 < Cb) (hCx : 0 < Cx)
    (hVn : 0 < Vn) (hRon : 0 < Ron) (htt : 0 < tt)
    (eVfin : Vfin = (Cb * U + Cx * Vn) / (Cb + Cx)) (etau : tau = Ron * Cb * Cx / (Cb + Cx))
    (evline : vline = Vfin + (U - Vfin) * exp ((-tt) / tau))
    (evnode : vnode = Vfin + (Vn - Vfin) * exp ((-tt) / tau)) :
    Cx * deriv (fun tt ↦ (Cb * U + Cx * Vn) / (Cb + Cx) + (Vn - (Cb * U + Cx * Vn) / (Cb + Cx)) * exp ((-tt) / (Ron * Cb * Cx / (Cb + Cx)))) tt = (vline - vnode) / Ron := by
  subst evnode evline etau eVfin
  have hder : HasDerivAt (fun tt ↦ (Cb * U + Cx * Vn) / (Cb + Cx) + (Vn - (Cb * U + Cx * Vn) / (Cb + Cx)) * exp ((-tt) / (Ron * Cb * Cx / (Cb + Cx)))) _ tt :=
    (((hasDerivAt_id' _).fun_neg.div_const (Ron * Cb * Cx / (Cb + Cx))).exp.const_mul (Vn - (Cb * U + Cx * Vn) / (Cb + Cx))).const_add ((Cb * U + Cx * Vn) / (Cb + Cx))
  rw [hder.deriv]
  field_simp
  ring

/-- The midpoint of the one and zero levels exceeds the reference of the empty half-capacitance dummy by U·Cs²/(4(Cb + Cs)(Cb + Cs/2)). -/
theorem midpoint_error_from_capacitances (U Cb Cs L0 L1 Lm Lr dlt : ℝ) (hU : 0 < U) (hCb : 0 < Cb) (hCs : 0 < Cs)
    (eL0 : L0 = (Cb * U + Cs * 0) / (Cb + Cs)) (eL1 : L1 = (Cb * U + Cs * U) / (Cb + Cs))
    (eLm : Lm = (L1 + L0) / 2) (eLr : Lr = (Cb * U + Cs / 2 * 0) / (Cb + Cs / 2))
    (edlt : dlt = U * Cs ^ 2 / (4 * (Cb + Cs) * (Cb + Cs / 2))) :
    Lm - Lr = dlt := by
  subst edlt eLr eLm eL1 eL0
  field_simp
  ring

/-- With Cb = r·Cs, the midpoint error equals U/(2(r + 1)(2r + 1)). -/
theorem midpoint_error_from_capacitance_ratio (U Cs r dr : ℝ) (hU : 0 < U) (hCs : 0 < Cs) (hr : 0 < r)
    (edr : dr = U / (2 * (r + 1) * (2 * r + 1))) :
    ((r * Cs * U + Cs * U) / (r * Cs + Cs) + (r * Cs * U + Cs * 0) / (r * Cs + Cs)) / 2 - (r * Cs * U + Cs / 2 * 0) / (r * Cs + Cs / 2) = dr := by
  subst edr
  field_simp
  ring

/-- The midpoint error divided by the distance from the midpoint to the one level, taken to be nonzero, equals 1/(2r + 1). -/
theorem midpoint_error_relative_to_half_separation (U Cs r : ℝ) (hU : 0 < U) (hCs : 0 < Cs) (hr : 0 < r)
    (hne : (r * Cs * U + Cs * U) / (r * Cs + Cs) - ((r * Cs * U + Cs * U) / (r * Cs + Cs) + (r * Cs * U + Cs * 0) / (r * Cs + Cs)) / 2 ≠ 0) :
    (((r * Cs * U + Cs * U) / (r * Cs + Cs) + (r * Cs * U + Cs * 0) / (r * Cs + Cs)) / 2 - (r * Cs * U + Cs / 2 * 0) / (r * Cs + Cs / 2)) / ((r * Cs * U + Cs * U) / (r * Cs + Cs) - ((r * Cs * U + Cs * U) / (r * Cs + Cs) + (r * Cs * U + Cs * 0) / (r * Cs + Cs)) / 2) = 1 / (2 * r + 1) := by
  grind

/-- The charge Cs·Lr/2 taken by the dummy, minus half the charge Cs·L0 taken by a stored zero, equals Cb times the midpoint error. -/
theorem excess_dummy_charge_eq_line_capacitance_times_error (U Cb Cs L0 Lr dlt : ℝ) (hU : 0 < U) (hCb : 0 < Cb) (hCs : 0 < Cs)
    (eL0 : L0 = (Cb * U + Cs * 0) / (Cb + Cs))
    (eLr : Lr = (Cb * U + Cs / 2 * 0) / (Cb + Cs / 2))
    (edlt : dlt = U * Cs ^ 2 / (4 * (Cb + Cs) * (Cb + Cs / 2))) :
    Cs * (Lr - L0) / 2 = Cb * dlt := by
  subst edlt eLr eL0
  field_simp
  ring

/-- The large-r approximation U/(4r²) divided by the exact midpoint error equals 1 + 3/(2r) + 1/(2r²). -/
theorem ratio_of_large_r_approximation_to_midpoint_error (U r dr : ℝ) (hU : 0 < U) (hr : 0 < r) (edr : dr = U / (2 * (r + 1) * (2 * r + 1))) :
    U / (4 * r ^ 2) / dr = 1 + 3 / (2 * r) + 1 / (2 * r ^ 2) := by
  subst edr
  field_simp
  ring

/-- The line level for a stored one lies above the reference by U/(2r + 1). -/
theorem one_signal_from_capacitance_ratio (U Cs r : ℝ) (hU : 0 < U) (hCs : 0 < Cs) (hr : 0 < r) :
    (r * Cs * U + Cs * U) / (r * Cs + Cs) - (r * Cs * U + Cs / 2 * 0) / (r * Cs + Cs / 2) = U / (2 * r + 1) := by
  field_simp
  ring

/-- The line level for a stored zero lies below the reference by U·r/((r + 1)(2r + 1)). -/
theorem zero_signal_from_capacitance_ratio (U Cs r Sz : ℝ) (hU : 0 < U) (hCs : 0 < Cs) (hr : 0 < r)
    (eSz : Sz = U * r / ((r + 1) * (2 * r + 1))) :
    (r * Cs * U + Cs / 2 * 0) / (r * Cs + Cs / 2) - (r * Cs * U + Cs * 0) / (r * Cs + Cs) = Sz := by
  subst eSz
  field_simp
  ring

/-- At r = 1/√2, the zero signal U·r/((r + 1)(2r + 1)) has the value (3 − 2√2)·U. -/
theorem zero_signal_at_ratio_inverse_sqrt_two (U : ℝ) (hU : 0 < U) :
    U * (1 / √2) / ((1 / √2 + 1) * (2 * (1 / √2) + 1)) = (3 - 2 * √2) * U := by
  grind

/-- A cell storing the voltage U·Cb/(2Cb + Cs) makes the data line settle exactly at the reference level. -/
theorem trip_voltage_puts_data_line_at_reference (U Cb Cs Lr : ℝ) (hU : 0 < U) (hCb : 0 < Cb) (hCs : 0 < Cs)
    (eLr : Lr = (Cb * U + Cs / 2 * 0) / (Cb + Cs / 2)) :
    (Cb * U + Cs * (U * Cb / (2 * Cb + Cs))) / (Cb + Cs) = Lr := by
  subst eLr
  field_simp
  ring

/-- A stored one that has dropped from U by U·Cs/(2Cb + Cs) puts the data line as far above the reference as a stored voltage of 0 puts it below. -/
theorem degraded_one_signal_eq_zero_signal (U Cb Cs L0 Lr : ℝ) (hU : 0 < U) (hCb : 0 < Cb) (hCs : 0 < Cs)
    (eL0 : L0 = (Cb * U + Cs * 0) / (Cb + Cs))
    (eLr : Lr = (Cb * U + Cs / 2 * 0) / (Cb + Cs / 2)) :
    (Cb * U + Cs * (U - U * Cs / (2 * Cb + Cs))) / (Cb + Cs) - Lr = Lr - L0 := by
  subst eLr eL0
  field_simp
  ring

end MidpointErrorOfAHalfCapacitance
